import Mathlib

/-!
# Sensitivity of the frozen-disorder ratio to two Urbach energies

The Urbach energy, the width of a crystal's exponential absorption tail below the band gap, is taken as proportional to the total mean-square atomic displacement. All vibration is one harmonic Einstein mode in thermal equilibrium; frozen disorder shifts its equilibrium position but not its frequency. The Urbach energies at two temperatures T₁ and T₂ are ea and eb. The mean occupation numbers of the mode at these temperatures are na and nb, each given by 1/(exp(θ/T) − 1), where θ is the mode temperature, ħ times the angular frequency divided by the Boltzmann constant. The ratio of frozen to zero-point mean-square displacement is then X = 2·ea·(nb − na)/(eb − ea) − 1 − 2·na.
-/

open Real

namespace SensitivityOfTheFrozenDisorderRatio

/-- The derivative of X with respect to ea, the Urbach energy at T₁, is 2·eb·(nb − na)/(eb − ea)² when eb and both occupation numbers are held fixed. -/
theorem deriv_frozen_ratio_wrt_first_urbach_energy (ea eb na nb : ℝ) (hea : 0 < ea) (heb : 0 < eb) (hna : 0 < na) (hnb : 0 < nb)
    (hne : eb - ea ≠ 0) (hne1 : (eb - ea) ^ 2 ≠ 0) :
    deriv (fun ea ↦ 2 * ea * (nb - na) / (eb - ea) - 1 - 2 * na) ea = 2 * eb * (nb - na) / (eb - ea) ^ 2 := by
  have hder : HasDerivAt (fun ea ↦ 2 * ea * (nb - na) / (eb - ea) - 1 - 2 * na) _ ea :=
    (((((hasDerivAt_id' _).const_mul 2).mul_const (nb - na)).fun_div ((hasDerivAt_id' _).const_sub eb) hne).sub_const 1).sub_const (2 * na)
  rw [hder.deriv]
  ring

/-- The derivative of X with respect to eb, the Urbach energy at T₂, is −2·ea·(nb − na)/(eb − ea)² when ea and both occupation numbers are held fixed. -/
theorem deriv_frozen_ratio_wrt_second_urbach_energy (ea eb na nb : ℝ) (hea : 0 < ea) (heb : 0 < eb) (hna : 0 < na) (hnb : 0 < nb)
    (hne : eb - ea ≠ 0) (hne1 : (eb - ea) ^ 2 ≠ 0) :
    deriv (fun eb ↦ 2 * ea * (nb - na) / (eb - ea) - 1 - 2 * na) eb = (-2) * ea * (nb - na) / (eb - ea) ^ 2 := by
  have hder : HasDerivAt (fun eb ↦ 2 * ea * (nb - na) / (eb - ea) - 1 - 2 * na) _ eb :=
    (((hasDerivAt_const _ (2 * ea * (nb - na))).fun_div ((hasDerivAt_id' _).sub_const ea) hne).sub_const 1).sub_const (2 * na)
  rw [hder.deriv]
  ring

end SensitivityOfTheFrozenDisorderRatio
